import Mathlib

/-!
# Stopping power of an ion on a model range curve

An ion slows down continuously in a homogeneous material. Its residual range is the distance it still travels before it comes to rest. In a model with reduced units, the ion has the kinetic energy log (1 + r²) / 2 at the residual range r, where log is the natural logarithm. The stopping power is the energy lost per unit length of path, which is the derivative of this energy with respect to r. The symbols x and y denote two residual ranges of the ion, in the same reduced units as r.
-/

open Real

namespace StoppingPowerOfAnIonOn

/-- At a residual range r > 0, the stopping power, as the derivative of the energy log (1 + r²) / 2 with respect to r, is r / (1 + r²). -/
theorem stopping_power_from_model_energy (r : ℝ) (hr : 0 < r) :
    deriv (fun r ↦ log (1 + r ^ 2) / 2) r = r / (1 + r ^ 2) := by
  have hder : HasDerivAt (fun r ↦ log (1 + r ^ 2) / 2) _ r :=
    ((((hasDerivAt_id' _).fun_pow 2).const_add 1).log (by positivity)).div_const 2
  rw [hder.deriv]
  ring

/-- For positive residual ranges x and y, the stopping power at y minus the stopping power at x equals (y − x)(1 − xy) / ((1 + x²)(1 + y²)). -/
theorem stopping_power_difference_factored (x y : ℝ) (hx : 0 < x) (hy : 0 < y) :
    y / (1 + y ^ 2) - x / (1 + x ^ 2) = (y - x) * (1 - x * y) / ((1 + x ^ 2) * (1 + y ^ 2)) := by
  field_simp
  ring

end StoppingPowerOfAnIonOn
